import Mathlib

/-!
# Adatom density and diffusion current at the steps of a vicinal (111) surface

Group III adatoms diffuse on the flat terraces of a vicinal (111) surface of a zinc-blende arsenide, grown from chlorides. Parallel straight steps bound the terraces and are perfect sinks for adatoms, fixed during an adatom's life. The adatoms are dilute and deposited uniformly.

L is the terrace length perpendicular to the steps, Fl the deposition rate per unit terrace area and unit time, tau the adatom lifetime against desorption, and d the diffusion length with chlorine present, so that d²/tau is the diffusion coefficient. The position x is measured perpendicular to the steps from the middle of the terrace, with the steps at x = ±L/2. The steady adatom density is n(x) = Fl·tau·(1 − cosh(x/d)/cosh(L/(2d))).
-/

open Real

namespace AdatomDensityAndDiffusionCurrentAt

/-- The adatom density n(x) is zero at the step x = L/2. -/
theorem adatom_density_zero_at_step (L d Fl tau : ℝ) (hL : 0 < L) (hd : 0 < d) (hFl : 0 < Fl) (htau : 0 < tau) :
    Fl * tau * (1 - cosh (L / 2 / d) / cosh (L / (2 * d))) = 0 := by
  field_simp
  ring

/-- For the density n(x), twice the diffusion current per unit step length into the step at x = L/2 equals 2·d·Fl·tanh(L/(2d)). -/
theorem twice_diffusion_current_into_step (L d Fl tau : ℝ) (hL : 0 < L) (hd : 0 < d) (hFl : 0 < Fl) (htau : 0 < tau) :
    (-2) * d ^ 2 / tau * deriv (fun x ↦ Fl * tau * (1 - cosh (x / d) / cosh (L / (2 * d)))) (L / 2) = 2 * d * Fl * tanh (L / (2 * d)) := by
  have hder : HasDerivAt (fun x ↦ Fl * tau * (1 - cosh (x / d) / cosh (L / (2 * d)))) _ (L / 2) :=
    ((((hasDerivAt_id' _).div_const d).cosh.div_const (cosh (L / (2 * d)))).const_sub 1).const_mul (Fl * tau)
  rw [hder.deriv]
  rw [Real.tanh_eq_sinh_div_cosh]
  field_simp

end AdatomDensityAndDiffusionCurrentAt
